import Mathlib

/-!
# Blocking voltage of a gallium oxide drift layer under thickness and doping errors

A uniformly doped β-Ga₂O₃ drift layer is treated in one dimension. It is fully depleted and in punch-through (ur < 1), and it takes the whole voltage, with zero built-in potential. At the blocking limit the field at the contact equals a fixed critical field Ef.

W is the layer thickness, N the net concentration of ionised donors, q the elementary charge, ep the permittivity and x the depth from the contact. ur = qNW/(ep·Ef) is the fraction of Ef that the donors take away, and Vs = Ef·W − qNW²/(2ep) is the blocking voltage. As = (1 − ur)/(1 − ur/2) is the thickness weight and Bs = (ur/2)/(1 − ur/2) the doping weight. w and n are the relative errors of W and N, and lam is a thickness ratio. The sheet model puts all donors in one sheet of areal density NW at depth W/2.
-/

open Real

namespace BlockingVoltageOfAGalliumOxide

/-- At fixed thickness and critical field, the derivative of the blocking voltage with respect to the donor concentration, multiplied by N/Vs, equals −Bs. -/
theorem relative_voltage_sensitivity_to_doping (q ep Ef N W ur Bs Vs : ℝ) (hq : 0 < q) (hep : 0 < ep) (hEf : 0 < Ef) (hN : 0 < N)
    (hW : 0 < W) (hne : 1 - ur / 2 ≠ 0) (hne1 : Vs ≠ 0) (eur : ur = q * N * W / (ep * Ef))
    (eBs : Bs = ur / 2 / (1 - ur / 2)) (eVs : Vs = Ef * W - q * N * W ^ 2 / (2 * ep)) :
    N * deriv (fun N ↦ Ef * W - q * N * W ^ 2 / (2 * ep)) N / Vs = -Bs := by
  subst eVs eBs eur
  have hder : HasDerivAt (fun N ↦ Ef * W - q * N * W ^ 2 / (2 * ep)) _ N :=
    ((((hasDerivAt_id' _).const_mul q).mul_const (W ^ 2)).div_const (2 * ep)).const_sub (Ef * W)
  rw [hder.deriv]
  field_simp

/-- The thickness weight and the doping weight add up to 1. -/
theorem thickness_and_doping_weights_sum_to_one (q ep Ef N W ur As Bs : ℝ) (hq : 0 < q) (hep : 0 < ep) (hEf : 0 < Ef) (hN : 0 < N)
    (hW : 0 < W) (hne : 1 - ur / 2 ≠ 0) (eur : ur = q * N * W / (ep * Ef))
    (eAs : As = (1 - ur) / (1 - ur / 2)) (eBs : Bs = ur / 2 / (1 - ur / 2)) :
    As + Bs = 1 := by
  subst eBs eAs eur
  grind

/-- Between the sheet and the substrate, the voltage dropped from the contact to depth x in the sheet model minus that in the uniformly doped layer is qN(W − x)²/(2ep). -/
theorem sheet_minus_uniform_voltage_drop_below_sheet (q ep Ef N W x : ℝ) (hq : 0 < q) (hep : 0 < ep) (hEf : 0 < Ef) (hN : 0 < N) (hW : 0 < W)
    (hx : 0 < x) :
    Ef * x - q * N * W * (x - W / 2) / ep - (Ef * x - q * N * x ^ 2 / (2 * ep)) = q * N * (W - x) ^ 2 / (2 * ep) := by
  ring

/-- For positive relative errors w and n, the relative change of the blocking voltage is As·w − Bs·n − Bs·(w² + 2wn + w²n), with no terms dropped. -/
theorem voltage_error_for_finite_thickness_and_doping_errors (q ep Ef N W w n ur As Bs Vs : ℝ) (hq : 0 < q) (hep : 0 < ep) (hEf : 0 < Ef) (hN : 0 < N)
    (hW : 0 < W) (hw : 0 < w) (hn : 0 < n) (hne : 1 - ur / 2 ≠ 0) (hne1 : Vs ≠ 0)
    (eur : ur = q * N * W / (ep * Ef)) (eAs : As = (1 - ur) / (1 - ur / 2))
    (eBs : Bs = ur / 2 / (1 - ur / 2)) (eVs : Vs = Ef * W - q * N * W ^ 2 / (2 * ep)) :
    (Ef * (W * (1 + w)) - q * (N * (1 + n)) * (W * (1 + w)) ^ 2 / (2 * ep)) / Vs - 1 = As * w - Bs * n - Bs * (w ^ 2 + 2 * w * n + w ^ 2 * n) := by
  subst eVs eBs eAs eur
  grind

/-- If the thickness is multiplied by lam and the donor concentration is divided by lam, the blocking voltage is multiplied by lam. -/
theorem voltage_scales_with_thickness_at_fixed_areal_doping (q ep Ef N W lam Vs : ℝ) (hq : 0 < q) (hep : 0 < ep) (hEf : 0 < Ef) (hN : 0 < N)
    (hW : 0 < W) (hlam : 0 < lam) (eVs : Vs = Ef * W - q * N * W ^ 2 / (2 * ep)) :
    Ef * (lam * W) - q * (N / lam) * (lam * W) ^ 2 / (2 * ep) = lam * Vs := by
  subst eVs
  field_simp

end BlockingVoltageOfAGalliumOxide
